import Mathlib

/-!
# Sensitivity of the required metal work function and the neutrality level to the pinning parameter

At a pinned metal gate on HfO₂, a metal of vacuum work function W is assumed to produce the effective work function Φ_eff = Φ_CNL + S(W − Φ_CNL), where S is the pinning parameter (0 < S < 1 in the model) and Φ_CNL is the depth of the charge neutrality level below the vacuum level. This line is fitted to data for several metals.

In the theorems, s is S, m0 is the mean vacuum work function of those metals, f0 is the effective work function on the line at W = m0, and p0 is a target effective work function. All four are positive. The vacuum work function required to reach the target is W* = m0 + (p0 − f0)/s, and the neutrality level is Φ_CNL = (f0 − s·m0)/(1 − s). Their derivatives with respect to s enter the first-order propagation of errors.
-/

open Real

namespace SensitivityOfTheRequiredMetalWork

/-- At fixed m0, f0 and p0, the derivative of the required vacuum work function m0 + (p0 − f0)/s with respect to the pinning parameter s is −(p0 − f0)/s². -/
theorem deriv_required_work_function_wrt_pinning_parameter (s f0 p0 m0 : ℝ) (hs : 0 < s) (hf0 : 0 < f0) (hp0 : 0 < p0) (hm0 : 0 < m0) :
    deriv (fun s ↦ m0 + (p0 - f0) / s) s = (-(p0 - f0)) / s ^ 2 := by
  have hder : HasDerivAt (fun s ↦ m0 + (p0 - f0) / s) _ s :=
    ((hasDerivAt_const _ (p0 - f0)).fun_div (hasDerivAt_id' _) (by positivity)).const_add m0
  rw [hder.deriv]
  ring

/-- At fixed m0 and f0, and for s ≠ 1, the derivative of the inferred neutrality level Φ_CNL = (f0 − s·m0)/(1 − s) with respect to the pinning parameter s is (Φ_CNL − m0)/(1 − s). -/
theorem deriv_neutrality_level_wrt_pinning_parameter (s f0 m0 : ℝ) (hs : 0 < s) (hf0 : 0 < f0) (hm0 : 0 < m0) (hne : 1 - s ≠ 0) :
    deriv (fun s ↦ (f0 - s * m0) / (1 - s)) s = ((f0 - s * m0) / (1 - s) - m0) / (1 - s) := by
  have hder : HasDerivAt (fun s ↦ (f0 - s * m0) / (1 - s)) _ s :=
    (((hasDerivAt_id' _).mul_const m0).const_sub f0).fun_div ((hasDerivAt_id' _).const_sub 1) hne
  rw [hder.deriv]
  field_simp
  ring

end SensitivityOfTheRequiredMetalWork
